import Mathlib

/-!
# Purging HCl before ammonia to avoid ammonium chloride deposits

An exhaust line holds HCl, is purged with nitrogen for a time t, and then receives ammonia; u is the time since ammonia admission. The gas is ideal and well mixed, with constant residence time tau, and nothing adsorbs. Solid NH₄Cl forms only when the product of the HCl and NH₃ partial pressures exceeds the equilibrium value k. Without solid, each partial pressure p obeys the balance tau·dp/du = inlet pressure − p. The NH₃ inlet pressure is b, and y stands for 1 − exp(−u/tau).

For an HCl-free ammonia stream, a is the HCl pressure before the purge, and the shortest purge that avoids salt is tau·ln(ab/(4k)) when this is positive. In theorems containing q, the ammonia stream also carries HCl at inlet pressure q, and a is instead the HCl pressure left after the purge.
-/

open Real

namespace PurgingHclBeforeAmmoniaToAvoid

/-- The HCl pressure a·exp(−(t + u)/tau) satisfies the well-mixed balance with no HCl at the inlet. -/
theorem hcl_decay_satisfies_balance (u t tau a : ℝ) (hu : 0 < u) (ht : 0 < t) (htau : 0 < tau) (ha : 0 < a) :
    tau * deriv (fun u ↦ a * exp ((-(t + u)) / tau)) u = (-a) * exp ((-(t + u)) / tau) := by
  have hder : HasDerivAt (fun u ↦ a * exp ((-(t + u)) / tau)) _ u :=
    (((hasDerivAt_id' _).const_add t).fun_neg.div_const tau).exp.const_mul a
  rw [hder.deriv]
  field_simp

/-- The NH₃ pressure b·(1 − exp(−u/tau)) satisfies the well-mixed balance with inlet pressure b. -/
theorem ammonia_rise_satisfies_balance (u tau b : ℝ) (hu : 0 < u) (htau : 0 < tau) (hb : 0 < b) :
    tau * deriv (fun u ↦ b * (1 - exp ((-u) / tau))) u = b - b * (1 - exp ((-u) / tau)) := by
  have hder : HasDerivAt (fun u ↦ b * (1 - exp ((-u) / tau))) _ u :=
    (((hasDerivAt_id' _).fun_neg.div_const tau).exp.const_sub 1).const_mul b
  rw [hder.deriv]
  field_simp
  ring

/-- The factor y(1 − y), which carries the time dependence of the pressure product for an HCl-free ammonia stream, equals 1/4 − (y − 1/2)². -/
theorem pressure_product_factor_completed_square (y : ℝ) (hy : 0 < y) :
    y * (1 - y) = 1 / 4 - (y - 1 / 2) ^ 2 := by
  ring

/-- The derivative of the purge time expression tau·ln(ab/(4k)) with respect to the residence time tau is ln(ab/(4k)). -/
theorem purge_time_deriv_residence_time (tau a b k : ℝ) (htau : 0 < tau) (ha : 0 < a) (hb : 0 < b) (hk : 0 < k) :
    deriv (fun tau ↦ tau * log (a * b / (4 * k))) tau = log (a * b / (4 * k)) := by
  have hder : HasDerivAt (fun tau ↦ tau * log (a * b / (4 * k))) _ tau :=
    (hasDerivAt_id' _).mul_const (log (a * b / (4 * k)))
  rw [hder.deriv]
  ring

/-- The derivative of the purge time expression tau·ln(ab/(4k)) with respect to the HCl pressure a before the purge is tau/a. -/
theorem purge_time_deriv_initial_hcl_pressure (tau a b k : ℝ) (htau : 0 < tau) (ha : 0 < a) (hb : 0 < b) (hk : 0 < k) :
    deriv (fun a ↦ tau * log (a * b / (4 * k))) a = tau / a := by
  have hder : HasDerivAt (fun a ↦ tau * log (a * b / (4 * k))) _ a :=
    ((((hasDerivAt_id' _).mul_const b).div_const (4 * k)).log (by positivity)).const_mul tau
  rw [hder.deriv]
  field_simp

/-- The derivative of the purge time expression tau·ln(ab/(4k)) with respect to the equilibrium pressure product k is −tau/k. -/
theorem purge_time_deriv_equilibrium_product (tau a b k : ℝ) (htau : 0 < tau) (ha : 0 < a) (hb : 0 < b) (hk : 0 < k) :
    deriv (fun k ↦ tau * log (a * b / (4 * k))) k = (-tau) / k := by
  have hder : HasDerivAt (fun k ↦ tau * log (a * b / (4 * k))) _ k :=
    (((hasDerivAt_const _ (a * b)).fun_div ((hasDerivAt_id' _).const_mul 4) (by positivity)).log (by positivity)).const_mul tau
  rw [hder.deriv]
  field_simp
  ring

/-- With leftover HCl pressure a and an ammonia stream that carries HCl, the HCl pressure a·exp(−u/tau) + q·(1 − exp(−u/tau)) satisfies the well-mixed balance with inlet pressure q. -/
theorem hcl_with_contaminated_stream_satisfies_balance (u tau a q : ℝ) (hu : 0 < u) (htau : 0 < tau) (ha : 0 < a) (hq : 0 < q) :
    tau * deriv (fun u ↦ a * exp ((-u) / tau) + q * (1 - exp ((-u) / tau))) u = q - (a * exp ((-u) / tau) + q * (1 - exp ((-u) / tau))) := by
  have hder : HasDerivAt (fun u ↦ a * exp ((-u) / tau) + q * (1 - exp ((-u) / tau))) _ u :=
    (((hasDerivAt_id' _).fun_neg.div_const tau).exp.const_mul a).fun_add ((((hasDerivAt_id' _).fun_neg.div_const tau).exp.const_sub 1).const_mul q)
  rw [hder.deriv]
  field_simp
  ring

/-- The product of the HCl pressure a(1 − y) + qy and the NH₃ pressure by equals by·(a − (a − q)y). -/
theorem contaminated_pressure_product_quadratic_form (a b q y : ℝ) (ha : 0 < a) (hb : 0 < b) (hq : 0 < q) (hy : 0 < y) :
    (a * (1 - y) + q * y) * b * y = b * y * (a - (a - q) * y) := by
  ring

/-- For a ≠ q, the quadratic expression by·(a − (a − q)y) for the pressure product takes the value ba²/(4(a − q)) at y = a/(2(a − q)). -/
theorem contaminated_pressure_product_value_at_vertex (a b q : ℝ) (ha : 0 < a) (hb : 0 < b) (hq : 0 < q) (hne : 2 * (a - q) ≠ 0)
    (hne1 : 4 * (a - q) ≠ 0) :
    b * (a / (2 * (a - q))) * (a - (a - q) * (a / (2 * (a - q)))) = b * a ^ 2 / (4 * (a - q)) := by
  grind

end PurgingHclBeforeAmmoniaToAvoid
